import Mathlib

/-!
# Scaling of the second explosion limit of hydrogen

Hydrogen and oxygen react in an isothermal tube at pressure p. H atoms cause branching (pseudo-first-order rate b), form HO₂ (q) or reach the wall (w); HO₂ regenerates H (g) or reaches the wall (w′). The model assumes b,g ∝ p, q ∝ p² and w,w′ ∝ 1/p. Explosion occurs when 2b > w + qw′/(g+w′). For w=g=0, the second explosion limit p₂ is the pressure where 2b=q.

Here y=p/p₂, while bt=2b, w2=w′, ep=w/(2b) and et=g/w′ are all evaluated at p₂.

Adding z moles of unreactive diluent per mole of mixture multiplies p₂ by (1+z)/(1+rho·z), where rho is the diluent's third-body efficiency divided by the undiluted mixture's mean efficiency.

The assumed rate constants give p₂ ∝ tau²·exp(−s/tau), where tau is the temperature and s the activation temperature of branching, in the same unit.
-/

open Real

namespace ScalingOfTheSecondExplosionLimit

/-- With 2b = bt·y, w = bt·ep/y, q = bt·y², g = et·w2·y and w′ = w2/y, the net branching rate 2b − w − qw′/(g+w′) equals the positive factor bt·y/(1+et·y²) times (1+et·y²)(1−ep/y²) − y. -/
theorem net_branching_rate_in_scaled_form (y ep et bt w2 : ℝ) (hy : 0 < y) (hep : 0 < ep) (het : 0 < et) (hbt : 0 < bt)
    (hw2 : 0 < w2) :
    bt * y - bt * ep / y - bt * y ^ 2 * (w2 / y) / (et * w2 * y + w2 / y) = bt * y / (1 + et * y ^ 2) * ((1 + et * y ^ 2) * (1 - ep / y ^ 2) - y) := by
  field_simp
  ring

/-- The expression y²(1−y), which is the value of ep at an explosion limit when et = 0, equals 4/27 − (y−2/3)² − (y−2/3)³. -/
theorem limit_curve_without_regeneration_about_two_thirds (y : ℝ) (hy : 0 < y) :
    y ^ 2 * (1 - y) = 4 / 27 - (y - 2 / 3) ^ 2 - (y - 2 / 3) ^ 3 := by
  ring

/-- For ep = 0 and et = 1/4, the scaled explosion margin (1+et·y²)(1−ep/y²) − y, which is then 1 + y²/4 − y, equals the square (y−2)²/4. -/
theorem explosion_margin_is_square_at_et_one_quarter (y : ℝ) (hy : 0 < y) :
    1 + y ^ 2 / 4 - y = (y - 2) ^ 2 / 4 := by
  ring

/-- The ratio (1+z)/(1+rho·z) of diluted to undiluted p₂ has derivative 1 − rho with respect to z at z = 0. -/
theorem initial_slope_of_second_limit_with_dilution (rho : ℝ) (hrho : 0 < rho) (hne : 1 + rho * 0 ≠ 0) :
    deriv (fun z ↦ (1 + z) / (1 + rho * z)) 0 = 1 - rho := by
  have hder : HasDerivAt (fun z ↦ (1 + z) / (1 + rho * z)) _ 0 :=
    ((hasDerivAt_id' _).const_add 1).fun_div (((hasDerivAt_id' _).const_mul rho).const_add 1) (by positivity)
  rw [hder.deriv]
  ring

/-- For p₂ ∝ tau²·exp(−s/tau), the logarithmic temperature slope tau·d(ln p₂)/d(tau) equals 2 + s/tau. -/
theorem logarithmic_temperature_slope_of_second_limit (tau s : ℝ) (htau : 0 < tau) (hs : 0 < s) :
    tau * deriv (fun tau ↦ log (tau ^ 2 * exp ((-s) / tau))) tau = 2 + s / tau := by
  have hder : HasDerivAt (fun tau ↦ log (tau ^ 2 * exp ((-s) / tau))) _ tau :=
    (((hasDerivAt_id' _).fun_pow 2).fun_mul ((hasDerivAt_const _ (-s)).fun_div (hasDerivAt_id' _) (by positivity)).exp).log (by positivity)
  rw [hder.deriv]
  field_simp
  ring

end ScalingOfTheSecondExplosionLimit
